import Mathlib

/-!
# Beam and background densities in a sampled gas

Gas effuses through a small orifice of area As into a pumped chamber. An ionizer on the orifice axis, at a distance Ls much larger than the orifice radius, sees the direct beam and a uniform background of molecules that have already struck a surface. Surfaces neither consume nor produce the species.

Q is the number of molecules entering per time, Vs the chamber volume, Ss the pumping speed (volume per time), Cs the volume per time returning through the orifice, and nt the background density at time t after the source is opened to a chamber free of the species. ns is the source number density and vb the mean molecular speed, equal in source and chamber.

A chopper can block the beam. The steady count rates are io (source filled, chopper open), ic (source filled, chopper closed) and ib (source empty). Their quotient es = (io − ic)/(ic − ib) compares beam with background signal.
-/

open Real

namespace BeamAndBackgroundDensitiesInA

/-- The background density nt = Q/(Ss + Cs) · (1 − exp(−(Ss + Cs)t/Vs)) satisfies the particle balance: Vs times its time derivative plus the loss (Ss + Cs)·nt equals the inflow Q. -/
theorem background_density_satisfies_particle_balance (t Vs Ss Cs Q nt : ℝ) (ht : 0 < t) (hVs : 0 < Vs) (hSs : 0 < Ss) (hCs : 0 < Cs)
    (hQ : 0 < Q) (ent : nt = Q / (Ss + Cs) * (1 - exp ((-(Ss + Cs)) * t / Vs))) :
    Vs * deriv (fun t ↦ Q / (Ss + Cs) * (1 - exp ((-(Ss + Cs)) * t / Vs))) t + (Ss + Cs) * nt = Q := by
  subst ent
  have hder : HasDerivAt (fun t ↦ Q / (Ss + Cs) * (1 - exp ((-(Ss + Cs)) * t / Vs))) _ t :=
    ((((hasDerivAt_id' _).const_mul (-(Ss + Cs))).div_const Vs).exp.const_sub 1).const_mul (Q / (Ss + Cs))
  rw [hder.deriv]
  field_simp
  ring

/-- The beam density ns·As/(4π·Ls²) divided by the steady background density, with return flow through the orifice included, equals Ss/(π·vb·Ls²) + As/(4π·Ls²). -/
theorem beam_to_background_ratio_with_return_flow (Ls Ss ns As vb : ℝ) (hLs : 0 < Ls) (hSs : 0 < Ss) (hns : 0 < ns) (hAs : 0 < As)
    (hvb : 0 < vb) :
    ns * As / (4 * π * Ls ^ 2) / (ns * As * vb / 4 / (Ss + As * vb / 4)) = Ss / (π * vb * Ls ^ 2) + As / (4 * π * Ls ^ 2) := by
  field_simp

/-- The derivative of the signal quotient es with respect to the open-chopper rate io, divided by es, is 1/(io − ic). -/
theorem relative_sensitivity_to_open_rate (io ic ib es : ℝ) (hio : 0 < io) (hic : 0 < ic) (hib : 0 < ib) (hne : ic - ib ≠ 0)
    (hne1 : es ≠ 0) (hne2 : io - ic ≠ 0) (ees : es = (io - ic) / (ic - ib)) :
    deriv (fun io ↦ (io - ic) / (ic - ib)) io / es = 1 / (io - ic) := by
  subst ees
  have hder : HasDerivAt (fun io ↦ (io - ic) / (ic - ib)) _ io :=
    ((hasDerivAt_id' _).sub_const ic).div_const (ic - ib)
  rw [hder.deriv]
  field_simp

/-- The derivative of the signal quotient es with respect to the closed-chopper rate ic, divided by es, is −(1/(io − ic) + 1/(ic − ib)). -/
theorem relative_sensitivity_to_closed_rate (io ic ib es : ℝ) (hio : 0 < io) (hic : 0 < ic) (hib : 0 < ib) (hne : ic - ib ≠ 0)
    (hne1 : es ≠ 0) (hne2 : io - ic ≠ 0) (ees : es = (io - ic) / (ic - ib)) :
    deriv (fun ic ↦ (io - ic) / (ic - ib)) ic / es = -(1 / (io - ic) + 1 / (ic - ib)) := by
  subst ees
  have hder : HasDerivAt (fun ic ↦ (io - ic) / (ic - ib)) _ ic :=
    ((hasDerivAt_id' _).const_sub io).fun_div ((hasDerivAt_id' _).sub_const ib) hne
  rw [hder.deriv]
  field_simp
  ring

/-- The derivative of the signal quotient es with respect to the empty-source rate ib, divided by es, is 1/(ic − ib). -/
theorem relative_sensitivity_to_empty_source_rate (io ic ib es : ℝ) (hio : 0 < io) (hic : 0 < ic) (hib : 0 < ib) (hne : ic - ib ≠ 0)
    (hne1 : es ≠ 0) (ees : es = (io - ic) / (ic - ib)) :
    deriv (fun ib ↦ (io - ic) / (ic - ib)) ib / es = 1 / (ic - ib) := by
  subst ees
  have hder : HasDerivAt (fun ib ↦ (io - ic) / (ic - ib)) _ ib :=
    (hasDerivAt_const _ (io - ic)).fun_div ((hasDerivAt_id' _).const_sub ic) hne
  rw [hder.deriv]
  grind

end BeamAndBackgroundDensitiesInA
